import Mathlib

/-!
# Charge pumped by one electron trap per DRAM row activation

A DRAM row is repeatedly opened for a time t_on and closed for a time t_off. A trap holding at most one electron captures with time constant τ_c only while the row is open, and emits to a neighbouring cell with time constant τ_e only while it is closed.

Let s = t/τ_c, where t is the time since opening, and let x be the probability that the trap is filled at opening. During the open interval, the probability that it is filled is P = 1 − (1 − x)·exp(−s).

Let u = t_on/τ_c and v = t_off/τ_e. In the periodic steady state, the mean number of electrons transferred per activation is ν = (1 − exp(−u))(1 − exp(−v))/(1 − exp(−u − v)). The theorems take these expressions for P and ν as given and compute their derivatives.
-/

open Real

namespace ChargePumpedByOneElectronTrap

/-- For s > 0 and x > 0, the derivative of the trap occupancy P = 1 − (1 − x)·exp(−s) with respect to the scaled time s is (1 − x)·exp(−s), the probability 1 − P that the trap is empty. -/
theorem occupancy_derivative_while_row_open (s x : ℝ) (hs : 0 < s) (hx : 0 < x) :
    deriv (fun s ↦ 1 - (1 - x) * exp (-s)) s = (1 - x) * exp (-s) := by
  have hder : HasDerivAt (fun s ↦ 1 - (1 - x) * exp (-s)) _ s :=
    ((hasDerivAt_id' _).fun_neg.exp.const_mul (1 - x)).const_sub 1
  rw [hder.deriv]
  ring

/-- For u > 0 and v > 0, the derivative of the transfer per activation ν with respect to the scaled open time u, at fixed scaled closed time v, is exp(−u)·(1 − exp(−v))²/(1 − exp(−u − v))². -/
theorem transfer_per_activation_derivative_in_open_time (u v : ℝ) (hu : 0 < u) (hv : 0 < v) (hne : 1 - exp ((-u) - v) ≠ 0)
    (hne1 : (1 - exp ((-u) - v)) ^ 2 ≠ 0) :
    deriv (fun u ↦ (1 - exp (-u)) * (1 - exp (-v)) / (1 - exp ((-u) - v))) u = exp (-u) * (1 - exp (-v)) ^ 2 / (1 - exp ((-u) - v)) ^ 2 := by
  have hder : HasDerivAt (fun u ↦ (1 - exp (-u)) * (1 - exp (-v)) / (1 - exp ((-u) - v))) _ u :=
    (((hasDerivAt_id' _).fun_neg.exp.const_sub 1).mul_const (1 - exp (-v))).fun_div (((hasDerivAt_id' _).fun_neg.sub_const v).exp.const_sub 1) hne
  rw [hder.deriv]
  simp only [Real.exp_add, Real.exp_sub, Real.exp_neg]
  field_simp
  ring

end ChargePumpedByOneElectronTrap
